import Mathlib

/-!
# Dopant diffusivity under point-defect injection: two algebraic identities

A substitutional dopant diffuses only as dilute pairs with self-interstitials and vacancies, with pairing in local equilibrium. Temperature and Fermi level are uniform, constant and unaffected by injection. The interstitial and vacancy concentrations C_I and C_V are uniform over the dopant profile and obey C_I·C_V = C_I*·C_V*, where an asterisk marks defect equilibrium.

In the theorems, s = C_I/C_I* is the interstitial supersaturation, and f is the fraction of equilibrium diffusion that proceeds through interstitials; 1 − f is the vacancy fraction. Under these premises the dopant diffusivity relative to its equilibrium value is D/D* = f·s + (1 − f)/s, which has the lower bound 2√(f(1 − f)). The square of this floor is 4f(1 − f), and 1 − 2f is the imbalance between the two mechanisms. The theorems prove two algebraic steps used in bounding f from a measured retardation of diffusion.
-/

open Real

namespace DopantDiffusivityUnderPointDefectInjection

/-- For positive supersaturation s and positive interstitial fraction f, the diffusivity ratio f·s + (1 − f)/s minus one equals (s − 1)·(f·s − (1 − f))/s. -/
theorem diffusivity_ratio_minus_one_factorization (s f : ℝ) (hs : 0 < s) (hf : 0 < f) :
    f * s + (1 - f) / s - 1 = (s - 1) * (f * s - (1 - f)) / s := by
  field_simp
  ring

/-- For a positive interstitial fraction f, the squared floor 4f(1 − f) of the diffusivity ratio equals one minus the square of the imbalance 1 − 2f. -/
theorem squared_floor_eq_one_minus_squared_imbalance (f : ℝ) (hf : 0 < f) :
    4 * f * (1 - f) = 1 - (1 - 2 * f) ^ 2 := by
  ring

end DopantDiffusivityUnderPointDefectInjection
